import Mathlib

/-!
# A model band on the fcc lattice: periodicity, gradient and values at Γ, L, W and X

A model band on the face-centred cubic lattice has energy E = t·f, with t > 0 and

f = −(cos x cos y + cos y cos z + cos z cos x) + s(cos²x + cos²y + cos²z).

Here (x, y, z) = a·k/2, where k is the wave vector and a the cubic lattice constant. The model takes the dimensionless parameter s in 0 < s < 1; the theorems assume only s > 0. The symbol fx is ∂f/∂x, and u, v, w stand for cos x, cos y, cos z.

Each gradient component is a sine times a bracket, so at a critical point one of the two must vanish. The brackets of ∂f/∂y and ∂f/∂z are u + w − 2sv and u + v − 2sw. The symmetry points considered are Γ = (0, 0, 0), L = (π/2, π/2, π/2), W = (π, π/2, 0) and X = (π, 0, 0).
-/

open Real

namespace AModelBandOnTheFcc

/-- The band function f is unchanged when (x, y, z) is shifted by the reciprocal lattice vector (π, π, π). -/
theorem band_invariant_under_shift_by_pi_pi_pi (x y z s f : ℝ) (hs : 0 < s)
    (ef : f = (-(cos x * cos y + cos y * cos z + cos z * cos x)) + s * ((cos x) ^ 2 + (cos y) ^ 2 + (cos z) ^ 2)) :
    (-(cos (x + π) * cos (y + π) + cos (y + π) * cos (z + π) + cos (z + π) * cos (x + π))) + s * ((cos (x + π)) ^ 2 + (cos (y + π)) ^ 2 + (cos (z + π)) ^ 2) = f := by
  subst ef
  norm_num

/-- The derivative of f with respect to x is sin x · (cos y + cos z − 2s cos x). -/
theorem band_gradient_x_component (x y z s fx : ℝ) (hs : 0 < s)
    (efx : fx = deriv (fun x ↦ (-(cos x * cos y + cos y * cos z + cos z * cos x)) + s * ((cos x) ^ 2 + (cos y) ^ 2 + (cos z) ^ 2)) x) :
    fx = sin x * (cos y + cos z - 2 * s * cos x) := by
  subst efx
  have hder : HasDerivAt (fun x ↦ (-(cos x * cos y + cos y * cos z + cos z * cos x)) + s * ((cos x) ^ 2 + (cos y) ^ 2 + (cos z) ^ 2)) _ x :=
    ((((hasDerivAt_id' _).cos.mul_const (cos y)).add_const (cos y * cos z)).fun_add ((hasDerivAt_id' _).cos.const_mul (cos z))).fun_neg.fun_add (((((hasDerivAt_id' _).cos.fun_pow 2).add_const ((cos y) ^ 2)).add_const ((cos z) ^ 2)).const_mul s)
  rw [hder.deriv]
  ring

/-- The bracket of ∂f/∂y minus the bracket of ∂f/∂z equals (1 + 2s)(w − v). -/
theorem difference_of_y_and_z_gradient_brackets (u v w s : ℝ) (hs : 0 < s) :
    u + w - 2 * s * v - (u + v - 2 * s * w) = (1 + 2 * s) * (w - v) := by
  ring

/-- With w = v and u = (2s − 1)v substituted, the bracket of ∂f/∂y is zero. -/
theorem gradient_bracket_vanishes_at_given_cosine_ratio (v s : ℝ) (hs : 0 < s) :
    (2 * s - 1) * v + v - 2 * s * v = 0 := by
  ring

/-- At the zone centre Γ, f equals 3(s − 1). -/
theorem band_value_at_gamma (s : ℝ) (hs : 0 < s) :
    (-(cos 0 * cos 0 + cos 0 * cos 0 + cos 0 * cos 0)) + s * ((cos 0) ^ 2 + (cos 0) ^ 2 + (cos 0) ^ 2) = 3 * (s - 1) := by
  simp
  ring

/-- At the hexagonal-face centre L of the Brillouin zone, f equals 0. -/
theorem band_value_at_l (s : ℝ) (hs : 0 < s) :
    (-(cos (π / 2) * cos (π / 2) + cos (π / 2) * cos (π / 2) + cos (π / 2) * cos (π / 2))) + s * ((cos (π / 2)) ^ 2 + (cos (π / 2)) ^ 2 + (cos (π / 2)) ^ 2) = 0 := by
  norm_num

/-- At the corner W of the Brillouin zone, f equals 1 + 2s. -/
theorem band_value_at_w (s : ℝ) (hs : 0 < s) :
    (-(cos π * cos (π / 2) + cos (π / 2) * cos 0 + cos 0 * cos π)) + s * ((cos π) ^ 2 + (cos (π / 2)) ^ 2 + (cos 0) ^ 2) = 1 + 2 * s := by
  simp
  ring

/-- At the square-face centre X of the Brillouin zone, f equals 1 + 3s. -/
theorem band_value_at_x (s : ℝ) (hs : 0 < s) :
    (-(cos π * cos 0 + cos 0 * cos 0 + cos 0 * cos π)) + s * ((cos π) ^ 2 + (cos 0) ^ 2 + (cos 0) ^ 2) = 1 + 3 * s := by
  simp
  ring

end AModelBandOnTheFcc
